import Mathlib

/-!
# Wetting layer and islands on a strained film: energy and adatom exchange

A strained film consists of a wetting layer of thickness tt and large islands, with the total amount of material fixed. Per substrate area, the thickness-dependent energy is sg·exp(−tt/dd) + gg·tt. Here sg is the strength of the wetting potential, dd its decay length, and gg the elastic energy per volume saved in islands relative to the layer. The model's coexistence thickness is dd·ln(sg/(dd·gg)).

Layer and islands also exchange atoms through adatoms of density nn. The capture rates per adatom are kl for the layer and ki for the islands; nl and ni are the adatom densities at which layer and islands, respectively, neither gain nor lose atoms. The deposition flux is fl, in atoms per area and time.

For a coherent (001) film of a cubic crystal, ca and cb are the elastic constants C₁₁ and C₁₂, and ep is the equal in-plane strain, here tensile (ep > 0).
-/

open Real

namespace WettingLayerAndIslandsOnA

/-- The derivative of the energy per area sg·exp(−tt/dd) + gg·tt with respect to the layer thickness tt is gg − (sg/dd)·exp(−tt/dd). -/
theorem deriv_energy_wrt_layer_thickness (sg dd tt gg : ℝ) (hsg : 0 < sg) (hdd : 0 < dd) (htt : 0 < tt) (hgg : 0 < gg) :
    deriv (fun tt ↦ sg * exp ((-tt) / dd) + gg * tt) tt = gg - sg / dd * exp ((-tt) / dd) := by
  have hder : HasDerivAt (fun tt ↦ sg * exp ((-tt) / dd) + gg * tt) _ tt :=
    (((hasDerivAt_id' _).fun_neg.div_const dd).exp.const_mul sg).fun_add ((hasDerivAt_id' _).const_mul gg)
  rw [hder.deriv]
  ring

/-- With the adatom density nn = (kl·nl + ki·ni + fl)/(kl + ki), the deposition flux plus the net release of atoms from the layer equals the net capture by the islands. -/
theorem adatom_density_satisfies_stationary_balance (kl ki nl ni fl nn : ℝ) (hkl : 0 < kl) (hki : 0 < ki) (hnl : 0 < nl) (hni : 0 < ni)
    (hfl : 0 < fl) (enn : nn = (kl * nl + ki * ni + fl) / (kl + ki)) :
    fl + kl * (nl - nn) = ki * (nn - ni) := by
  subst enn
  field_simp
  ring

/-- At the adatom density nn = (kl·nl + ki·ni + fl)/(kl + ki), the net release of atoms from the layer, kl·(nl − nn), equals kl·(ki·(nl − ni) − fl)/(kl + ki). -/
theorem net_release_from_layer_at_stationary_adatom_density (kl ki nl ni fl nn : ℝ) (hkl : 0 < kl) (hki : 0 < ki) (hnl : 0 < nl) (hni : 0 < ni)
    (hfl : 0 < fl) (enn : nn = (kl * nl + ki * ni + fl) / (kl + ki)) :
    kl * (nl - nn) = kl * (ki * (nl - ni) - fl) / (kl + ki) := by
  subst enn
  field_simp
  ring

/-- For in-plane strain ep and normal strain −2·cb·ep/ca, the elastic energy density of the film equals (ca + cb − 2·cb²/ca)·ep². -/
theorem elastic_energy_density_of_biaxially_stretched_film (ca cb ep : ℝ) (hca : 0 < ca) (hcb : 0 < cb) (hep : 0 < ep) :
    ca * (2 * ep ^ 2 + ((-2) * cb * ep / ca) ^ 2) / 2 + cb * (ep ^ 2 + 2 * ep * ((-2) * cb * ep / ca)) = (ca + cb - 2 * cb ^ 2 / ca) * ep ^ 2 := by
  field_simp
  ring

/-- The derivative of the coexistence thickness dd·ln(sg/(dd·gg)) with respect to the decay length dd, at fixed sg and gg, is ln(sg/(dd·gg)) − 1. -/
theorem deriv_coexistence_thickness_wrt_decay_length (sg dd gg : ℝ) (hsg : 0 < sg) (hdd : 0 < dd) (hgg : 0 < gg) :
    deriv (fun dd ↦ dd * log (sg / (dd * gg))) dd = log (sg / (dd * gg)) - 1 := by
  have hder : HasDerivAt (fun dd ↦ dd * log (sg / (dd * gg))) _ dd :=
    (hasDerivAt_id' _).fun_mul (((hasDerivAt_const _ sg).fun_div ((hasDerivAt_id' _).mul_const gg) (by positivity)).log (by positivity))
  rw [hder.deriv]
  field_simp
  ring

end WettingLayerAndIslandsOnA
